import Mathlib

/-!
# Oxide charging by a nonuniform ion beam under a uniform electron flood

A floating wafer receives nonuniform positive current and a uniform Maxwellian electron flood; all surfaces stay below the plasma potential. A small isolated gate collects positive current density Jp, whose wafer average is Jm. With ths the electron temperature in volts (Tₑ/e) and cs the oxide capacitance per unit collecting area, an initially uncharged, nonconducting oxide has at time t the voltage −ths·log(Jm/Jp + (1 − Jm/Jp)·exp(−t·Jp/(cs·ths))), tending to ths·log(Jp/Jm).

A ribbon beam covers the fraction fs of the wafer. In units of the beam's mean current density over that strip (secondary emission included), ps is the beam's peak current density and bs is the uniform background of plasma ions. The peak ratio, Jp/Jm at the beam's peak, is then (bs + ps)/(bs + fs); rs is a prescribed value of it. The theorems check algebraic properties of these expressions.
-/

open Real

namespace OxideChargingByANonuniformIon

/-- The expression for the oxide voltage during charging vanishes at t = 0. -/
theorem oxide_voltage_zero_at_initial_time (Jp Jm ths cs : ℝ) (hJp : 0 < Jp) (hJm : 0 < Jm) (hths : 0 < ths) (hcs : 0 < cs) :
    (-ths) * log (Jm / Jp + (1 - Jm / Jp) * exp ((-0) * Jp / (cs * ths))) = 0 := by
  norm_num

/-- The ratio (bs + ps)/(bs + fs) of the peak positive current density to its wafer average equals 1 + (ps − fs)/(bs + fs). -/
theorem peak_ratio_eq_one_add_excess (bs ps fs : ℝ) (hbs : 0 < bs) (hps : 0 < ps) (hfs : 0 < fs) :
    (bs + ps) / (bs + fs) = 1 + (ps - fs) / (bs + fs) := by
  field_simp
  ring

/-- Substituting the background bs = (ps − rs·fs)/(rs − 1) into the peak ratio (bs + ps)/(bs + fs) gives the prescribed value rs, provided rs ≠ 1 and bs + fs ≠ 0. -/
theorem background_gives_prescribed_peak_ratio (ps fs rs : ℝ) (hps : 0 < ps) (hfs : 0 < fs) (hrs : 0 < rs)
    (hne : (ps - rs * fs) / (rs - 1) + fs ≠ 0) (hne1 : rs - 1 ≠ 0) :
    ((ps - rs * fs) / (rs - 1) + ps) / ((ps - rs * fs) / (rs - 1) + fs) = rs := by
  grind

end OxideChargingByANonuniformIon
